import Mathlib

/-!
# Desorption from a flat spectrum of binding energies

Molecules leave a wall at constant temperature by independent first-order desorption, without returning or moving between sites. Initially, their binding energies are uniformly distributed between E₁ and E₂ > E₁. The desorption barrier equals the binding energy, and all sites share one attempt frequency.

Here g is the attempt frequency, t the time since the start, en the binding energy per molecule and v = k_B·T the thermal energy. A site of energy en has the rate constant g·exp(−en/v). The Boltzmann factors of the strongest and weakest sites are p = exp(−E₂/v) and q = exp(−E₁/v). The difference ff = exp(−g·t·p) − exp(−g·t·q) fixes the total desorption rate, which is N₀·v/(E₂ − E₁) · ff/t for N₀ initial molecules. Sens stands for (g·t·q·exp(−g·t·q) − g·t·p·exp(−g·t·p))/ff.
-/

open Real

namespace DesorptionFromAFlatSpectrumOf

/-- The derivative of (v/t)·exp(−g·t·exp(−en/v)) with respect to the binding energy en is the rate constant g·exp(−en/v) times the fraction of molecules of that energy still bound at time t. -/
theorem deriv_energy_antiderivative_eq_desorption_integrand (g t en v : ℝ) (hg : 0 < g) (ht : 0 < t) (hen : 0 < en) (hv : 0 < v) :
    deriv (fun en ↦ v / t * exp ((-g) * t * exp ((-en) / v))) en = g * exp ((-en) / v) * exp ((-g) * t * exp ((-en) / v)) := by
  have hder : HasDerivAt (fun en ↦ v / t * exp ((-g) * t * exp ((-en) / v))) _ en :=
    (((hasDerivAt_id' _).fun_neg.div_const v).exp.const_mul ((-g) * t)).exp.const_mul (v / t)
  rw [hder.deriv]
  field_simp

/-- At fixed t, p and q, the derivative of ln(ff/t) with respect to ln g, the logarithm of the attempt frequency, equals Sens. -/
theorem log_log_deriv_rate_attempt_frequency_eq_sens (g t p q ff Sens : ℝ) (hg : 0 < g) (ht : 0 < t) (hp : 0 < p) (hq : 0 < q) (hne : ff ≠ 0)
    (hne1 : ff / t ≠ 0) (eff : ff = exp ((-g) * t * p) - exp ((-g) * t * q))
    (eSens : Sens = (g * t * q * exp ((-g) * t * q) - g * t * p * exp ((-g) * t * p)) / ff) :
    g * deriv (fun g ↦ (exp ((-g) * t * p) - exp ((-g) * t * q)) / t) g / (ff / t) = Sens := by
  subst eSens eff
  have hder : HasDerivAt (fun g ↦ (exp ((-g) * t * p) - exp ((-g) * t * q)) / t) _ g :=
    ((((hasDerivAt_id' _).fun_neg.mul_const t).mul_const p).exp.fun_sub (((hasDerivAt_id' _).fun_neg.mul_const t).mul_const q).exp).div_const t
  rw [hder.deriv]
  field_simp
  ring

/-- At fixed g, p and q, the derivative of ln(ff/t) with respect to ln t, the logarithm of the time, equals Sens − 1. -/
theorem log_log_deriv_rate_time_eq_sens_sub_one (g t p q ff Sens : ℝ) (hg : 0 < g) (ht : 0 < t) (hp : 0 < p) (hq : 0 < q) (hne : ff ≠ 0)
    (hne1 : ff / t ≠ 0) (eff : ff = exp ((-g) * t * p) - exp ((-g) * t * q))
    (eSens : Sens = (g * t * q * exp ((-g) * t * q) - g * t * p * exp ((-g) * t * p)) / ff) :
    t * deriv (fun t ↦ (exp ((-g) * t * p) - exp ((-g) * t * q)) / t) t / (ff / t) = Sens - 1 := by
  subst eSens eff
  have hder : HasDerivAt (fun t ↦ (exp ((-g) * t * p) - exp ((-g) * t * q)) / t) _ t :=
    ((((hasDerivAt_id' _).const_mul (-g)).mul_const p).exp.fun_sub (((hasDerivAt_id' _).const_mul (-g)).mul_const q).exp).fun_div (hasDerivAt_id' _) (by positivity)
  rw [hder.deriv]
  grind

end DesorptionFromAFlatSpectrumOf
